import Mathlib

/-!
# Flow labels and the expansion of a two-dimensional Gaussian packet

In a flow, a Lagrangian label stays constant along trajectories. In an example, x, y are coordinates, t time, p a label and v1, v2 velocity components, all dimensionless.

An electron of mass m, without scattering, starts as a two-dimensional Gaussian packet of standard deviation σ₀. In a harmonic well of angular frequency om, a principal axis stretches by b, with b² = [cos(om·t) + be·sin(om·t)/om]² + [w0·sin(om·t)/om]², where w0 = ħ/(2mσ₀²) and be is the initial velocity gradient along that axis. Without the well, the initial shear flow (κy, κx) gives b±² = (1 ± ee)² + ts² along the diagonals, where ee = κt and ts = w0·t; prodsq is b₊²b₋². A centred isotropic packet of standard deviation sg has density n at distance z from its centre, with ln n = −z²/(2sg²) − 2 ln sg − ln 2π.
-/

open Real

namespace FlowLabelsAndTheExpansionOf

/-- For positive x, y and t, the example label p = (x − ty²)/(1 + t) satisfies ∂p/∂t = −v1 ∂p/∂x − v2 ∂p/∂y in the flow v1 = p + y² + 2tpy², v2 = py. Its derivative along this flow thus vanishes. -/
theorem example_label_constant_along_flow (x y t p v1 v2 : ℝ) (hx : 0 < x) (hy : 0 < y) (ht : 0 < t)
    (ep : p = (x - t * y ^ 2) / (1 + t)) (ev1 : v1 = p + y ^ 2 + 2 * t * p * y ^ 2)
    (ev2 : v2 = p * y) :
    deriv (fun t ↦ (x - t * y ^ 2) / (1 + t)) t = (-v1) * deriv (fun x ↦ (x - t * y ^ 2) / (1 + t)) x - v2 * deriv (fun y ↦ (x - t * y ^ 2) / (1 + t)) y := by
  subst ev2 ev1 ep
  have hder1 : HasDerivAt (fun t ↦ (x - t * y ^ 2) / (1 + t)) _ t :=
    (((hasDerivAt_id' _).mul_const (y ^ 2)).const_sub x).fun_div ((hasDerivAt_id' _).const_add 1) (by positivity)
  have hder2 : HasDerivAt (fun x ↦ (x - t * y ^ 2) / (1 + t)) _ x :=
    ((hasDerivAt_id' _).sub_const (t * y ^ 2)).div_const (1 + t)
  have hder3 : HasDerivAt (fun y ↦ (x - t * y ^ 2) / (1 + t)) _ y :=
    ((((hasDerivAt_id' _).fun_pow 2).const_mul t).const_sub x).div_const (1 + t)
  rw [hder1.deriv, hder2.deriv, hder3.deriv]
  field_simp
  ring

/-- For positive om, w0 and be, the expression for the squared stretch b² in the harmonic well equals 1 at t = 0. -/
theorem squared_stretch_in_well_is_initially_one (om w0 be : ℝ) (hom : 0 < om) (hw0 : 0 < w0) (hbe : 0 < be) :
    (cos (om * 0) + be * sin (om * 0) / om) ^ 2 + (w0 * sin (om * 0) / om) ^ 2 = 1 := by
  norm_num

/-- At a fixed distance z > 0 from the centre of an isotropic Gaussian packet, sg times the derivative of −z²/(2sg²) − 2 ln sg with respect to the width sg, that is ∂ ln n/∂ ln sg, equals z²/sg² − 2. -/
theorem log_density_slope_with_respect_to_log_width (z sg : ℝ) (hz : 0 < z) (hsg : 0 < sg) :
    sg * deriv (fun sg ↦ (-z ^ 2) / (2 * sg ^ 2) - 2 * log sg) sg = z ^ 2 / sg ^ 2 - 2 := by
  have hder : HasDerivAt (fun sg ↦ (-z ^ 2) / (2 * sg ^ 2) - 2 * log sg) _ sg :=
    ((hasDerivAt_const _ (-z ^ 2)).fun_div (((hasDerivAt_id' _).fun_pow 2).const_mul 2) (by positivity)).fun_sub (((hasDerivAt_id' _).log (by positivity)).const_mul 2)
  rw [hder.deriv]
  field_simp
  ring

/-- For positive ts and ee, the product of the squared stretches (1 + ee)² + ts² and (1 − ee)² + ts² of the sheared packet equals (1 + ts²)² + 2ee²(ts² − 1) + ee⁴. -/
theorem product_of_squared_stretches_under_shear (ts ee prodsq : ℝ) (hts : 0 < ts) (hee : 0 < ee)
    (eprodsq : prodsq = ((1 + ee) ^ 2 + ts ^ 2) * ((1 - ee) ^ 2 + ts ^ 2)) :
    prodsq = (1 + ts ^ 2) ^ 2 + 2 * ee ^ 2 * (ts ^ 2 - 1) + ee ^ 4 := by
  subst eprodsq
  ring

end FlowLabelsAndTheExpansionOf
